import Mathlib

/-!
# Slope of the pressure–flow curve of a uniformly heated boiling channel with acceleration pressure drop

A horizontal channel (length L, hydraulic diameter D, constant Darcy friction factor f, inlet orifice loss coefficient ζ) is heated uniformly with fixed power Q. Coolant enters at mass flow ṁ, with enthalpy Δh below saturation. The flow is steady and homogeneous, with constant latent heat h and constant liquid and vapour specific volumes vₗ, vᵥ.

The reduced flow is uu = ṁΔh/Q, the acceleration parameter aa = 2D/(fL), the subcooling number NN = (vᵥ−vₗ)Δh/(vₗh), and KK = 1+ζD/(fL); us denotes the reduced flow √((1+2·aa)/3).

With boiling (uu ≤ 1, exit quality at most 1), the pressure drop divided by the channel's friction loss at uu = 1 is
P = KK·uu² + NN·uu·(1−uu)²/2 + aa·NN·uu·(1−uu),
comprising all-liquid loss, extra boiling friction and acceleration. Its slope is dP/d(uu) = 2·uu·(KK−NN·g), with the threshold function
g = 1+aa−3·uu/4−(1+2·aa)/(4·uu).
A negative slope means Ledinegg instability. These formulas are taken as given.
-/

open Real

namespace SlopeOfThePressureFlowCurve

/-- At uu = 1/√3, the critical flow for friction alone, the threshold function g equals (1 − √3/2)(1 + aa), its friction-only value times 1 + aa. -/
theorem threshold_function_at_friction_only_critical_flow (aa : ℝ) (haa : 0 < aa) :
    1 + aa - 3 * (1 / √3) / 4 - (1 + 2 * aa) / (4 * (1 / √3)) = (1 - √3 / 2) * (1 + aa) := by
  grind

/-- For aa > 0, the derivative of the threshold function g with respect to the reduced flow uu vanishes at us = √((1 + 2·aa)/3). -/
theorem threshold_function_stationary_at_us (aa us : ℝ) (haa : 0 < aa) (eus : us = √((1 + 2 * aa) / 3)) :
    deriv (fun uu ↦ 1 + aa - 3 * uu / 4 - (1 + 2 * aa) / (4 * uu)) us = 0 := by
  subst eus
  have hder : HasDerivAt (fun uu ↦ 1 + aa - 3 * uu / 4 - (1 + 2 * aa) / (4 * uu)) _ (√((1 + 2 * aa) / 3)) :=
    ((((hasDerivAt_id' _).const_mul 3).div_const 4).const_sub (1 + aa)).fun_sub ((hasDerivAt_const _ (1 + 2 * aa)).fun_div ((hasDerivAt_id' _).const_mul 4) (by positivity))
  rw [hder.deriv]
  field_simp
  rw [Real.sq_sqrt (by positivity)]
  ring

/-- At the onset of boiling, uu = 1, the threshold function g equals aa/2. -/
theorem threshold_function_at_boiling_onset (aa : ℝ) (haa : 0 < aa) :
    1 + aa - 3 * 1 / 4 - (1 + 2 * aa) / (4 * 1) = aa / 2 := by
  ring

/-- The boiling-branch expression P for the reduced pressure drop has derivative 2·KK − aa·NN with respect to the reduced flow uu at the onset of boiling, uu = 1. -/
theorem boiling_branch_slope_at_boiling_onset (aa NN KK : ℝ) (haa : 0 < aa) (hNN : 0 < NN) (hKK : 0 < KK) :
    deriv (fun uu ↦ KK * uu ^ 2 + NN * uu * (1 - uu) ^ 2 / 2 + aa * NN * uu * (1 - uu)) 1 = 2 * KK - aa * NN := by
  have hder : HasDerivAt (fun uu ↦ KK * uu ^ 2 + NN * uu * (1 - uu) ^ 2 / 2 + aa * NN * uu * (1 - uu)) _ 1 :=
    ((((hasDerivAt_id' _).fun_pow 2).const_mul KK).fun_add ((((hasDerivAt_id' _).const_mul NN).fun_mul (((hasDerivAt_id' _).const_sub 1).fun_pow 2)).div_const 2)).fun_add (((hasDerivAt_id' _).const_mul (aa * NN)).fun_mul ((hasDerivAt_id' _).const_sub 1))
  rw [hder.deriv]
  ring

end SlopeOfThePressureFlowCurve
